import Mathlib

/-!
# Two identities for the electron–electron terms in the g factor of lithium-like ions

In the Breit–Pauli treatment of the g factor of a lithium-like ion (1s²2s), averaging the spin–orbit and spin–other-orbit couplings over rotations leaves scalar functions of the positions r₁ and r₂ of two electrons, measured from the nucleus. The theorems are algebraic relations between these functions and the Coulomb repulsion 1/r12, in atomic units.

Here x = |r₁| and y = |r₂|, and ct is the cosine of the angle between r₁ and r₂, so that r₁·r₂ = x·y·ct. The premises define the distance between the electrons, r12 = √(x² + y² − 2·x·y·ct), and the functions d12 = (x² − x·y·ct)/r12³, which is r₁·(r₁ − r₂)/r12³, and d21 = (y² − x·y·ct)/r12³, the same with the electrons interchanged. Both theorems assume that x, y and ct are positive and that r12 is nonzero.
-/

open Real

namespace TwoIdentitiesForTheElectronElectron

/-- The function d12 = r₁·(r₁ − r₂)/r12³ and its counterpart d21 with the electrons interchanged add up to the Coulomb repulsion 1/r12. -/
theorem d12_add_d21_eq_coulomb_repulsion (x y ct r12 d12 d21 : ℝ) (hx : 0 < x) (hy : 0 < y) (hct : 0 < ct) (hne : r12 ^ 3 ≠ 0)
    (hne1 : r12 ≠ 0) (er12 : r12 = √(x ^ 2 + y ^ 2 - 2 * x * y * ct))
    (ed12 : d12 = (x ^ 2 - x * y * ct) / r12 ^ 3)
    (ed21 : d21 = (y ^ 2 - x * y * ct) / r12 ^ 3) :
    d12 + d21 = 1 / r12 := by
  subst ed21 ed12 er12
  grind

/-- The spatial factor of the averaged spin–other-orbit term, r₂·(r₁ − r₂)/r12³ = (x·y·ct − y²)/r12³, equals d12 minus the Coulomb repulsion 1/r12. -/
theorem spin_other_orbit_factor_eq_d12_sub_coulomb_repulsion (x y ct r12 d12 : ℝ) (hx : 0 < x) (hy : 0 < y) (hct : 0 < ct) (hne : r12 ^ 3 ≠ 0)
    (hne1 : r12 ≠ 0) (er12 : r12 = √(x ^ 2 + y ^ 2 - 2 * x * y * ct))
    (ed12 : d12 = (x ^ 2 - x * y * ct) / r12 ^ 3) :
    (x * y * ct - y ^ 2) / r12 ^ 3 = d12 - 1 / r12 := by
  subst ed12 er12
  grind

end TwoIdentitiesForTheElectronElectron
